import Mathlib

/-!
# Dissociation equilibrium of a dimeric precursor vapour

An ideal-gas precursor vapour contains a monomer M and its dimer D in the equilibrium D ⇌ 2 M. Kp is the equilibrium constant p_M²/p_D, which has the dimension of a pressure, and Pt is the total pressure of the two precursor species, without any carrier gas. The molar mass of the monomer is mm, that of the dimer 2·mm.

The dissociated fraction of the dimer, counted from a formal starting state of pure dimer, is as1 = √(Kp/(Kp + 4·Pt)) at equilibrium. Where this fraction is a free positive variable, it is called al. It is also the mass fraction of monomer in the precursor vapour. The equilibrium partial pressures of monomer and dimer are pMs and pDs.
-/

open Real

namespace DissociationEquilibriumOfADimericPrecursor

/-- The equilibrium partial pressures of monomer and dimer, written in terms of the dissociated fraction, add up to the total precursor pressure. -/
theorem partial_pressures_sum_to_precursor_pressure (Kp Pt as1 pDs pMs : ℝ) (hKp : 0 < Kp) (hPt : 0 < Pt)
    (eas1 : as1 = √(Kp / (Kp + 4 * Pt))) (epDs : pDs = (1 - as1) * Pt / (1 + as1))
    (epMs : pMs = 2 * as1 * Pt / (1 + as1)) :
    pMs + pDs = Pt := by
  subst epMs epDs eas1
  field_simp
  ring

/-- The average of the monomer and dimer molar masses, weighted by their equilibrium partial pressures, is 2·mm/(1 + as1). -/
theorem mean_molar_mass_from_partial_pressures (Kp Pt mm as1 pDs pMs : ℝ) (hKp : 0 < Kp) (hPt : 0 < Pt) (hmm : 0 < mm)
    (eas1 : as1 = √(Kp / (Kp + 4 * Pt))) (epDs : pDs = (1 - as1) * Pt / (1 + as1))
    (epMs : pMs = 2 * as1 * Pt / (1 + as1)) :
    (pMs * mm + pDs * 2 * mm) / Pt = 2 * mm / (1 + as1) := by
  subst epMs epDs eas1
  field_simp
  ring

/-- The mole fraction of monomer, 2·al/(1 + al), minus its mass fraction al equals al·(1 − al)/(1 + al). -/
theorem monomer_mole_fraction_sub_mass_fraction (al : ℝ) (hal : 0 < al) :
    2 * al / (1 + al) - al = al * (1 - al) / (1 + al) := by
  field_simp
  ring

/-- The mass-average molar mass (2 − al)·mm minus the number-average molar mass 2·mm/(1 + al) equals mm·al·(1 − al)/(1 + al). -/
theorem mass_average_sub_number_average_molar_mass (mm al : ℝ) (hmm : 0 < mm) (hal : 0 < al) :
    (2 - al) * mm - 2 * mm / (1 + al) = mm * al * (1 - al) / (1 + al) := by
  field_simp
  ring

/-- At fixed precursor pressure, Kp times the derivative of the dissociated fraction with respect to Kp equals as1·(1 − as1²)/2. -/
theorem dissociated_fraction_response_to_equilibrium_constant (Kp Pt as1 : ℝ) (hKp : 0 < Kp) (hPt : 0 < Pt) (eas1 : as1 = √(Kp / (Kp + 4 * Pt))) :
    Kp * deriv (fun Kp ↦ √(Kp / (Kp + 4 * Pt))) Kp = as1 * (1 - as1 ^ 2) / 2 := by
  subst eas1
  have hder : HasDerivAt (fun Kp ↦ √(Kp / (Kp + 4 * Pt))) _ Kp :=
    ((hasDerivAt_id' _).fun_div ((hasDerivAt_id' _).add_const (4 * Pt)) (by positivity)).sqrt (by positivity)
  rw [hder.deriv]
  grind

/-- At fixed equilibrium constant, Pt times the derivative of the dissociated fraction with respect to Pt equals −as1·(1 − as1²)/2. -/
theorem dissociated_fraction_response_to_pressure (Kp Pt as1 : ℝ) (hKp : 0 < Kp) (hPt : 0 < Pt) (eas1 : as1 = √(Kp / (Kp + 4 * Pt))) :
    Pt * deriv (fun Pt ↦ √(Kp / (Kp + 4 * Pt))) Pt = (-as1) * (1 - as1 ^ 2) / 2 := by
  subst eas1
  have hder : HasDerivAt (fun Pt ↦ √(Kp / (Kp + 4 * Pt))) _ Pt :=
    ((hasDerivAt_const _ Kp).fun_div (((hasDerivAt_id' _).const_mul 4).const_add Kp) (by positivity)).sqrt (by positivity)
  rw [hder.deriv]
  grind

end DissociationEquilibriumOfADimericPrecursor
